import Mathlib

/-!
# Photon transfer between two identical rings on a one-way bus

Two identical silicon rings, each a single mode resonant with the carrier, couple to a one-way optical bus and have no other loss. Ring 1 lies upstream of ring 2, and the travel time between them is neglected. Initially ring 1 holds one photon, ring 2 is empty and the bus is in vacuum.

In the theorems, t is time, k is each ring's constant energy decay rate, and x = kt is dimensionless time. With the propagation phase factor between the rings set to 1, the amplitudes for the photon to be in ring 1 and ring 2 are c₁ = exp(−kt/2) and c₂ = −kt·exp(−kt/2). The probabilities are P₁ = exp(−kt) and P₂ = (kt)²·exp(−kt). Their sum is the probability that no photon has yet been counted on the bus downstream of both rings.
-/

open Real

namespace PhotonTransferBetweenTwoIdenticalRings

/-- For k > 0 and t > 0, the amplitude c₂ = −kt·exp(−kt/2) satisfies dc₂/dt = −(k/2)·c₂ − k·c₁, where c₁ = exp(−kt/2) is the amplitude in ring 1. -/
theorem second_ring_amplitude_solves_cascade_equation (t k : ℝ) (ht : 0 < t) (hk : 0 < k) :
    deriv (fun t ↦ (-k) * t * exp ((-k) * t / 2)) t = (-k) / 2 * ((-k) * t * exp ((-k) * t / 2)) - k * exp ((-k) * t / 2) := by
  have hder : HasDerivAt (fun t ↦ (-k) * t * exp ((-k) * t / 2)) _ t :=
    ((hasDerivAt_id' _).const_mul (-k)).fun_mul (((hasDerivAt_id' _).const_mul (-k)).div_const 2).exp
  rw [hder.deriv]
  ring

/-- For k > 0 and t > 0, the probability density for a photon count, which is minus the time derivative of P₁ + P₂ = exp(−kt) + (kt)²·exp(−kt), equals k(1 − kt)²·exp(−kt). -/
theorem count_density_from_decay_of_no_count_probability (t k : ℝ) (ht : 0 < t) (hk : 0 < k) :
    -deriv (fun t ↦ exp ((-k) * t) + (k * t) ^ 2 * exp ((-k) * t)) t = k * (1 - k * t) ^ 2 * exp ((-k) * t) := by
  have hder : HasDerivAt (fun t ↦ exp ((-k) * t) + (k * t) ^ 2 * exp ((-k) * t)) _ t :=
    ((hasDerivAt_id' _).const_mul (-k)).exp.fun_add ((((hasDerivAt_id' _).const_mul k).fun_pow 2).fun_mul ((hasDerivAt_id' _).const_mul (-k)).exp)
  rw [hder.deriv]
  ring

/-- For x > 0, the probability P₂ = x²·exp(−x) of finding the photon in ring 2 has the derivative (2x − x²)·exp(−x) with respect to the dimensionless time x. -/
theorem slope_of_second_ring_probability (x : ℝ) (hx : 0 < x) :
    deriv (fun x ↦ x ^ 2 * exp (-x)) x = (2 * x - x ^ 2) * exp (-x) := by
  have hder : HasDerivAt (fun x ↦ x ^ 2 * exp (-x)) _ x :=
    ((hasDerivAt_id' _).fun_pow 2).fun_mul (hasDerivAt_id' _).fun_neg.exp
  rw [hder.deriv]
  ring

end PhotonTransferBetweenTwoIdenticalRings
